import Mathlib

/-!
# Local-field factors of a two-electron gas: error propagation and the spin factor in closed form

Electrons in a periodic box of volume Ω feel a static field of wave vector q. With Coulomb transform v, response χ < 0 and free response χ₀ < 0, the spin local-field factor is G₋ = (1/χ − 1/χ₀)/v. In the error formula, w = v, x = |χ|, and y is the relative error of χ.

The model has two opposite-spin electrons in plane waves 0, ±q, with E_q = ħ²q²/(2m), u = v/Ω and ground state proportional to |0,0⟩ − t(|q,−q⟩ + |−q,q⟩). Its expressions in t are premises: rr is E_q/u, so rr/4 = 1/(v|χ₀|); Dm is the gap to the level E_q − u, divided by u; asqm is the squared matrix element to that level of the staggered field 2hΣᵢsᵢcos(q·rᵢ), sᵢ = ±1, divided by h²; Aminus is 1/(v|χ|) for the spin response. Gm is the closed form for G₋.
-/

open Real

namespace LocalFieldFactorsOfATwo

/-- Overestimating the magnitude of the response χ = −x by a relative error y > 0 changes 1/(vχ), and hence the local-field factor at fixed χ₀, by A·y/(1 + y), where A = 1/(v|χ|) = 1/(w·x). -/
theorem local_field_error_from_relative_response_error (y w x : ℝ) (hy : 0 < y) (hw : 0 < w) (hx : 0 < x) (hne : (-x) * (1 + y) ≠ 0)
    (hne1 : -x ≠ 0) :
    (1 / ((-x) * (1 + y)) - 1 / (-x)) / w = 1 / (w * x) * y / (1 + y) := by
  field_simp
  ring

/-- For t > 0, the model's expressions for rr, Dm and asqm, with Aminus = Dm/asqm, make the spin local-field factor rr/4 − Aminus equal to (16 − 22t + t² − 24t³)/(32(1 + t)²). -/
theorem spin_local_field_factor_closed_form (t Dm asqm Aminus Gm rr : ℝ) (ht : 0 < t) (eDm : Dm = 1 / (2 * t) + t - 1 / 8 - 1)
    (easqm : asqm = 4 * (1 + t) ^ 2 / (1 + 2 * t ^ 2)) (eAminus : Aminus = Dm / asqm)
    (eGm : Gm = (16 - 22 * t + t ^ 2 - 24 * t ^ 3) / (32 * (1 + t) ^ 2))
    (err : rr = 1 / (2 * t) - t - 1 / 8) :
    rr / 4 - Aminus = Gm := by
  subst err eGm eAminus easqm eDm
  field_simp
  ring

end LocalFieldFactorsOfATwo
